import Mathlib

/-!
# Pair energy and nitrogen pressure response of a carbonitride layer

A single-phase carbonitride layer M(C₁₋ₓNₓ) has a full nonmetal sublattice, on which carbon and nitrogen are distributed at random. It is in exchange equilibrium with ideal nitrogen gas of partial pressure p and with a carbon source.

x is the fraction of nonmetal sites occupied by nitrogen, and z is the number of nearest neighbours of a site on this sublattice. eCC, eNN and eCN are the energies of a carbon–carbon, a nitrogen–nitrogen and a carbon–nitrogen nearest pair. The mixing parameter is w = W/(RT), where W = N_A·z·(eCN − (eCC + eNN)/2), N_A is Avogadro's number, R the gas constant and T the temperature. The response to nitrogen pressure is the derivative of x with respect to ln p at fixed T and carbon activity, ½·x(1 − x)/(1 − 2w·x(1 − x)).
-/

open Real

namespace PairEnergyAndNitrogenPressureResponse

/-- The pair energy per site for random occupation is the composition-weighted mean of the pure carbide and pure nitride values plus the excess term z(eCN − (eCC + eNN)/2)·x(1 − x). -/
theorem pair_energy_eq_linear_part_add_excess (x z eCC eNN eCN : ℝ) (hx : 0 < x) (hz : 0 < z) :
    z / 2 * ((1 - x) ^ 2 * eCC + x ^ 2 * eNN + 2 * x * (1 - x) * eCN) = (1 - x) * z * eCC / 2 + x * z * eNN / 2 + z * (eCN - (eCC + eNN) / 2) * x * (1 - x) := by
  ring

/-- At x = 1/2, the expression for the response to nitrogen pressure equals 1/(4(2 − w)), for positive w other than 2. -/
theorem pressure_response_at_half_nitrogen (w : ℝ) (hw : 0 < w) (hne : 1 - 2 * w * (1 / 2) * (1 - 1 / 2) ≠ 0)
    (hne1 : 4 * (2 - w) ≠ 0) :
    1 / 2 * (1 / 2) * (1 - 1 / 2) / (1 - 2 * w * (1 / 2) * (1 - 1 / 2)) = 1 / (4 * (2 - w)) := by
  field_simp
  ring

end PairEnergyAndNitrogenPressureResponse
